import Mathlib

/-!
# Fourth-order rigid-rotor term in the Kₐ = 2 asymmetry doubling of a near-prolate top

A rigid near-prolate top has rotational constants A > B > C, in frequency units. Its Kₐ = 2 doubling is the energy of the plus Wang level minus that of the minus level. Js is the angular momentum quantum number J, Xs is X = J(J+1), Gs is G = A − (B+C)/2, gs is γ = (B−C)/4, and P = X(X−2). The squared coupling of the plus level to K = 0, lying 4G lower, is ds = u² = 2γ²P. The squared coupling of either level to K = 4, lying 12G higher, is es = v² = γ²(X−6)(X−12). All variables are assumed positive. Perturbation theory for small couplings, taken as given, yields the second-order shifts w₊ = u²/(4G) − v²/(12G) and w₋ = −v²/(12G), and the doubling's fourth-order term T₂ = −u²w₊/(16G²) − v²(w₊−w₋)/(144G²).
-/

open Real

namespace FourthOrderRigidRotorTermIn

/-- With X = J(J+1), the factor P = X(X−2) equals (J−1)J(J+1)(J+2). -/
theorem p_eq_product_of_four_consecutive_factors (Js : ℝ) (hJs : 0 < Js) :
    Js * (Js + 1) * (Js * (Js + 1) - 2) = (Js - 1) * Js * (Js + 1) * (Js + 2) := by
  ring

/-- With the second-order shifts w₊ and w₋ inserted, T₂ = −u²w₊/(16G²) − v²(w₊−w₋)/(144G²) equals −u⁴/(64G³) + u²v²/(288G³). -/
theorem fourth_order_term_in_squared_couplings (Gs ds es : ℝ) (hGs : 0 < Gs) (hds : 0 < ds) (hes : 0 < es) :
    (-ds) * (ds / (4 * Gs) - es / (12 * Gs)) / (16 * Gs ^ 2) - es * (ds / (4 * Gs)) / (144 * Gs ^ 2) = (-ds ^ 2) / (64 * Gs ^ 3) + ds * es / (288 * Gs ^ 3) := by
  ring

/-- The factors P = X(X−2) and (X−6)(X−12) of the squared couplings to K = 0 and K = 4 satisfy 9P − (X−6)(X−12) = 8(X²−9). -/
theorem nine_p_minus_k4_coupling_factor (Xs : ℝ) (hXs : 0 < Xs) :
    9 * Xs * (Xs - 2) - (Xs - 6) * (Xs - 12) = 8 * (Xs ^ 2 - 9) := by
  ring

/-- With u² = 2γ²X(X−2) and v² = γ²(X−6)(X−12), the expression −u⁴/(64G³) + u²v²/(288G³) for T₂ equals −γ⁴X(X−2)(X²−9)/(18G³). -/
theorem fourth_order_term_closed_form (gs Gs Xs : ℝ) (hgs : 0 < gs) (hGs : 0 < Gs) (hXs : 0 < Xs) :
    (-(2 * gs ^ 2 * Xs * (Xs - 2)) ^ 2) / (64 * Gs ^ 3) + 2 * gs ^ 2 * Xs * (Xs - 2) * gs ^ 2 * (Xs - 6) * (Xs - 12) / (288 * Gs ^ 3) = (-gs ^ 4) * Xs * (Xs - 2) * (Xs ^ 2 - 9) / (18 * Gs ^ 3) := by
  ring

end FourthOrderRigidRotorTermIn
